import Mathlib

/-!
# Copper capture in silicon under optimum cooling

Dissolved copper in a silicon wafer diffuses quasi-steadily to fixed, dilute spherical sinks. Diffusivity and solubility follow Arrhenius laws with activation energies E_d and E_s. The optimum cooling schedule holds the ratio of concentration to solubility at 1 + E_s/E_d; the concentration then falls as (1 + t/τ)^(−E_s/E_d), with time constant τ.

Theorem 1: a is the sink radius, rho the distance from the sink centre, D the diffusivity, Cf the concentration far away, Ce the solubility.

Theorem 2: v is the dissolved concentration, p = E_d, q = E_s, b = 1/(k_B T), S the solubility prefactor.

Theorem 3: r = E_s/E_d, v is the initial concentration, S the solubility prefactor, g0 the prefactor of the capture rate coefficient.

Theorem 4: v is the starting temperature, t the time, w = τ, p = E_d/k_B.
-/

open Real

namespace CopperCaptureInSiliconUnderOptimum

/-- For the concentration profile Cf − (Cf − Ce)a/rho, the surface area of the sink times the diffusivity times the concentration gradient at the surface equals 4πaD(Cf − Ce). -/
theorem diffusive_inflow_at_sink_surface (a D Cf Ce : ℝ) (ha : 0 < a) (hD : 0 < D) (hCf : 0 < Cf) (hCe : 0 < Ce) :
    4 * π * a ^ 2 * D * deriv (fun rho ↦ Cf - (Cf - Ce) * a / rho) a = 4 * π * a * D * (Cf - Ce) := by
  have hder : HasDerivAt (fun rho ↦ Cf - (Cf - Ce) * a / rho) _ a :=
    ((hasDerivAt_const _ ((Cf - Ce) * a)).fun_div (hasDerivAt_id' _) (by positivity)).const_sub Cf
  rw [hder.deriv]
  field_simp
  ring

/-- This is the derivative with respect to b = 1/(k_B T), at fixed dissolved concentration, of the capture rate divided by its constant prefactor. Its last factor is the concentration minus (1 + E_s/E_d) times the solubility. -/
theorem capture_rate_deriv_inverse_temperature (v q p b S : ℝ) (hv : 0 < v) (hq : 0 < q) (hp : 0 < p) (hb : 0 < b) (hS : 0 < S) :
    deriv (fun b ↦ exp ((-p) * b) * (v - S * exp ((-q) * b))) b = (-p) * exp ((-p) * b) * (v - (1 + q / p) * S * exp ((-q) * b)) := by
  have hder : HasDerivAt (fun b ↦ exp ((-p) * b) * (v - S * exp ((-q) * b))) _ b :=
    ((hasDerivAt_id' _).const_mul (-p)).exp.fun_mul ((((hasDerivAt_id' _).const_mul (-q)).exp.const_mul S).const_sub v)
  rw [hder.deriv]
  field_simp
  ring

/-- With the time constant τ of the optimum schedule written out, the logarithm of the initial concentration times τ^r equals (1 + r) log(1 + r) + log S − r log g0. The initial concentration cancels. -/
theorem log_power_law_prefactor_without_initial_concentration (r v S g0 : ℝ) (hr : 0 < r) (hv : 0 < v) (hS : 0 < S) (hg0 : 0 < g0) :
    log v + r * (log (1 + r) - log g0 - (log v - log (1 + r) - log S) / r) = (1 + r) * log (1 + r) + log S - r * log g0 := by
  field_simp
  ring

/-- If the inverse temperature is 1/v + log(1 + t/w)/p, the cooling rate at time t is the square of the temperature divided by p(t + w). -/
theorem cooling_rate_of_temperature_programme (v w t p : ℝ) (hv : 0 < v) (hw : 0 < w) (ht : 0 < t) (hp : 0 < p)
    (hne : 1 / v + log (1 + t / w) / p ≠ 0) :
    -deriv (fun t ↦ 1 / (1 / v + log (1 + t / w) / p)) t = (1 / (1 / v + log (1 + t / w) / p)) ^ 2 / (p * (t + w)) := by
  have hder : HasDerivAt (fun t ↦ 1 / (1 / v + log (1 + t / w) / p)) _ t :=
    (hasDerivAt_const _ 1).fun_div ((((((hasDerivAt_id' _).div_const w).const_add 1).log (by positivity)).div_const p).const_add (1 / v)) hne
  rw [hder.deriv]
  field_simp
  ring

end CopperCaptureInSiliconUnderOptimum
